import Mathlib

/-!
# Gradient expansion of the exchange hole: coefficients and radial integrals

Electrons doubly occupy real orbitals in a smooth, slowly varying potential (atomic units). Their density matrix γ and exchange hole −γ²/(2n) are expanded to second order in gradients at fixed separation u. The density is n = k³/(3π²), with k the local Fermi wave number; w = k²/2 and z = 2ku. The uniform-gas density matrix is g0; g1, g2, g3 are its first three derivatives with respect to w at fixed u (∂/∂w = k⁻¹∂/∂k). Averaged over directions, γ² becomes g0² + AA·∇²w + BB·(∇w)². Ap is ∂AA/∂w, and BmA is the collected expression for BB − Ap, the coefficient of (∇w)² after partial integration over position with vanishing boundary flux. The hole then becomes −(n/2)(J + s²D), with s = |∇n|/(2kn), J = g0²/n² and D = 4π⁴·BmA. Dz is D written in z. The expressions for these quantities enter as hypotheses.
-/

open Real

namespace GradientExpansionOfTheExchangeHole

/-- For k, u > 0, applying k⁻¹∂/∂k at fixed u to g1 = (k/π²)·sin(ku)/(ku) gives g2 = cos(ku)/(π²k). -/
theorem g2_is_w_derivative_of_g1 (k u g2 : ℝ) (hk : 0 < k) (hu : 0 < u) (eg2 : g2 = cos (k * u) / (π ^ 2 * k)) :
    deriv (fun k ↦ k * (sin (k * u) / (k * u)) / π ^ 2) k / k = g2 := by
  subst eg2
  have hder : HasDerivAt (fun k ↦ k * (sin (k * u) / (k * u)) / π ^ 2) _ k :=
    ((hasDerivAt_id' _).fun_mul (((hasDerivAt_id' _).mul_const u).sin.fun_div ((hasDerivAt_id' _).mul_const u) (by positivity))).div_const (π ^ 2)
  rw [hder.deriv]
  field_simp
  ring

/-- For k, u > 0, applying k⁻¹∂/∂k at fixed u to g2 = cos(ku)/(π²k) gives g3 = −(x sin x + cos x)/(π²k³), where x = ku. -/
theorem g3_is_w_derivative_of_g2 (k u g3 : ℝ) (hk : 0 < k) (hu : 0 < u)
    (eg3 : g3 = (-((k * u) ^ 2 * (sin (k * u) / (k * u)) + cos (k * u))) / (π ^ 2 * k ^ 3)) :
    deriv (fun k ↦ cos (k * u) / (π ^ 2 * k)) k / k = g3 := by
  subst eg3
  have hder : HasDerivAt (fun k ↦ cos (k * u) / (π ^ 2 * k)) _ k :=
    ((hasDerivAt_id' _).mul_const u).cos.fun_div ((hasDerivAt_id' _).const_mul (π ^ 2)) (by positivity)
  rw [hder.deriv]
  field_simp
  ring

/-- With the given expressions for BB and Ap, the coefficient BB − Ap of (∇w)² equals −u²(g1² + g0·g2)/36 − g1(g2 − g1/k²)/6 + g0[−g3/12 + g2/(6k²) − g1/(4k⁴)]. -/
theorem squared_gradient_coefficient_collected (k u g0 g1 g2 g3 Ap BB BmA : ℝ) (hk : 0 < k) (hu : 0 < u)
    (eg0 : g0 = k ^ 3 * ((sin (k * u) - k * u * cos (k * u)) / (k * u) ^ 3) / π ^ 2)
    (eg1 : g1 = k * (sin (k * u) / (k * u)) / π ^ 2) (eg2 : g2 = cos (k * u) / (π ^ 2 * k))
    (eg3 : g3 = (-((k * u) ^ 2 * (sin (k * u) / (k * u)) + cos (k * u))) / (π ^ 2 * k ^ 3))
    (eAp : Ap = g1 * (u ^ 2 * g1 / 9 + (g2 - g1 / k ^ 2) / 6) + g0 * (u ^ 2 * g2 / 9 + (g3 - g2 / k ^ 2 + 2 * g1 / k ^ 4) / 6))
    (eBB : BB = (u ^ 2 * (g1 ^ 2 + g0 * g2) + g0 * (g3 + g1 / k ^ 4)) / 12)
    (eBmA : BmA = (-u ^ 2) * (g1 ^ 2 + g0 * g2) / 36 - g1 * (g2 - g1 / k ^ 2) / 6 + g0 * ((-g3) / 12 + g2 / (6 * k ^ 2) - g1 / (4 * k ^ 4))) :
    BB - Ap = BmA := by
  subst eBmA eBB eAp eg3 eg2 eg1 eg0
  ring

/-- The shape function J = g0²/n² of the uniform-gas hole, with n = k³/(3π²), equals 9a², where a = (sin x − x cos x)/x³ and x = ku. -/
theorem uniform_gas_hole_shape_closed_form (k u g0 : ℝ) (hk : 0 < k) (hu : 0 < u)
    (eg0 : g0 = k ^ 3 * ((sin (k * u) - k * u * cos (k * u)) / (k * u) ^ 3) / π ^ 2) :
    g0 ^ 2 / (k ^ 3 / (3 * π ^ 2)) ^ 2 = 9 * ((sin (k * u) - k * u * cos (k * u)) / (k * u) ^ 3) ^ 2 := by
  subst eg0
  field_simp
  ring

/-- The shape function D = 4π⁴·BmA of the gradient term of the hole equals x²[a(b − a) − (b² + ac)/9], where x = ku, a = (sin x − x cos x)/x³, b = (sin x)/x and c = cos x. -/
theorem gradient_hole_shape_closed_form (k u g0 g1 g2 g3 BmA : ℝ) (hk : 0 < k) (hu : 0 < u)
    (eg0 : g0 = k ^ 3 * ((sin (k * u) - k * u * cos (k * u)) / (k * u) ^ 3) / π ^ 2)
    (eg1 : g1 = k * (sin (k * u) / (k * u)) / π ^ 2) (eg2 : g2 = cos (k * u) / (π ^ 2 * k))
    (eg3 : g3 = (-((k * u) ^ 2 * (sin (k * u) / (k * u)) + cos (k * u))) / (π ^ 2 * k ^ 3))
    (eBmA : BmA = (-u ^ 2) * (g1 ^ 2 + g0 * g2) / 36 - g1 * (g2 - g1 / k ^ 2) / 6 + g0 * ((-g3) / 12 + g2 / (6 * k ^ 2) - g1 / (4 * k ^ 4))) :
    4 * π ^ 4 * BmA = (k * u) ^ 2 * ((sin (k * u) - k * u * cos (k * u)) / (k * u) ^ 3 * (sin (k * u) / (k * u) - (sin (k * u) - k * u * cos (k * u)) / (k * u) ^ 3) - ((sin (k * u) / (k * u)) ^ 2 + (sin (k * u) - k * u * cos (k * u)) / (k * u) ^ 3 * cos (k * u)) / 9) := by
  subst eBmA eg3 eg2 eg1 eg0
  field_simp
  ring

/-- For z > 0, the function 7/9 + (z sin z)/9 + (11/9) cos z − 4(sin z)/z + 4(1 − cos z)/z² has derivative z·Dz. Up to a factor independent of z, this is the integrand of the gradient term in the exchange energy per electron. -/
theorem antiderivative_of_gradient_energy_integrand (z Dz : ℝ) (hz : 0 < z)
    (eDz : Dz = cos z / 9 - 10 * sin z / (9 * z) - 4 * cos z / z ^ 2 + 8 * sin z / z ^ 3 - 8 * (1 - cos z) / z ^ 4) :
    deriv (fun z ↦ 7 / 9 + z * sin z / 9 + 11 * cos z / 9 - 4 * sin z / z + 4 * (1 - cos z) / z ^ 2) z = z * Dz := by
  subst eDz
  have hder : HasDerivAt (fun z ↦ 7 / 9 + z * sin z / 9 + 11 * cos z / 9 - 4 * sin z / z + 4 * (1 - cos z) / z ^ 2) _ z :=
    ((((((hasDerivAt_id' _).fun_mul (hasDerivAt_id' _).sin).div_const 9).const_add (7 / 9)).fun_add (((hasDerivAt_id' _).cos.const_mul 11).div_const 9)).fun_sub (((hasDerivAt_id' _).sin.const_mul 4).fun_div (hasDerivAt_id' _) (by positivity))).fun_add ((((hasDerivAt_id' _).cos.const_sub 1).const_mul 4).fun_div ((hasDerivAt_id' _).fun_pow 2) (by positivity))
  rw [hder.deriv]
  field_simp
  ring

/-- For z > 0, the function (z² sin z)/9 + (4/3)z cos z − (16/3) sin z + 8(1 − cos z)/z has derivative z²·Dz. Up to a factor independent of z, this is the integrand of the gradient term in the hole content, the integral of the hole over all separations. -/
theorem antiderivative_of_gradient_hole_content_integrand (z Dz : ℝ) (hz : 0 < z)
    (eDz : Dz = cos z / 9 - 10 * sin z / (9 * z) - 4 * cos z / z ^ 2 + 8 * sin z / z ^ 3 - 8 * (1 - cos z) / z ^ 4) :
    deriv (fun z ↦ z ^ 2 * sin z / 9 + 4 * z * cos z / 3 - 16 * sin z / 3 + 8 * (1 - cos z) / z) z = z ^ 2 * Dz := by
  subst eDz
  have hder : HasDerivAt (fun z ↦ z ^ 2 * sin z / 9 + 4 * z * cos z / 3 - 16 * sin z / 3 + 8 * (1 - cos z) / z) _ z :=
    ((((((hasDerivAt_id' _).fun_pow 2).fun_mul (hasDerivAt_id' _).sin).div_const 9).fun_add ((((hasDerivAt_id' _).const_mul 4).fun_mul (hasDerivAt_id' _).cos).div_const 3)).fun_sub (((hasDerivAt_id' _).sin.const_mul 16).div_const 3)).fun_add ((((hasDerivAt_id' _).cos.const_sub 1).const_mul 8).fun_div (hasDerivAt_id' _) (by positivity))
  rw [hder.deriv]
  field_simp
  ring

/-- The coefficient AA = g0[u²·g1/9 + (g2 − g1/k²)/6] of ∇²w equals k²x²a(2b − 3a)/(18π⁴), where x = ku, a = (sin x − x cos x)/x³ and b = (sin x)/x. -/
theorem laplacian_coefficient_closed_form (k u g0 g1 g2 AA : ℝ) (hk : 0 < k) (hu : 0 < u)
    (eg0 : g0 = k ^ 3 * ((sin (k * u) - k * u * cos (k * u)) / (k * u) ^ 3) / π ^ 2)
    (eg1 : g1 = k * (sin (k * u) / (k * u)) / π ^ 2) (eg2 : g2 = cos (k * u) / (π ^ 2 * k))
    (eAA : AA = g0 * (u ^ 2 * g1 / 9 + (g2 - g1 / k ^ 2) / 6)) :
    AA = k ^ 2 * ((k * u) ^ 2 * ((sin (k * u) - k * u * cos (k * u)) / (k * u) ^ 3) * (2 * (sin (k * u) / (k * u)) - 3 * ((sin (k * u) - k * u * cos (k * u)) / (k * u) ^ 3))) / (18 * π ^ 4) := by
  subst eAA eg2 eg1 eg0
  field_simp
  ring

end GradientExpansionOfTheExchangeHole
